import Mathlib

/-!
# Sensitivities of the heating feedback and thermal time of an NbO₂ switch inferred from its oscillation threshold

A source feeds an NbO₂ switch through a load resistor RLs, with a capacitor across the switch. The switch is modelled as a resistance R(T) with a single temperature T, constant thermal resistance R_th and constant heat capacity C_th. At the threshold of oscillation, found from the linearised circuit and heat equations, the capacitance is Cs and the angular frequency is ws. Rs is the switch voltage divided by its current I at the operating point.

The shorthands are rs = Rs/RLs, ys = ws·Cs·Rs and Ds = ys² − 1 + rs². The threshold readings give bs = 2(1 + rs)/Ds, which stands for −R_th·I²·dR/dT − 1, and the thermal time constant ts = 2·Rs·Cs/Ds, which stands for R_th·C_th. The relative sensitivity of f to x means (x/f)·∂f/∂x, with the other quantities among ws, Cs, Rs and RLs held fixed.
-/

open Real

namespace SensitivitiesOfTheHeatingFeedbackAnd

/-- The relative sensitivity of the heating feedback parameter bs to the threshold angular frequency ws is −2·ys²/Ds. -/
theorem heating_feedback_sensitivity_to_threshold_frequency (RLs Cs Rs ws rs ys Ds bs : ℝ) (hRLs : 0 < RLs) (hCs : 0 < Cs) (hRs : 0 < Rs)
    (hws : 0 < ws) (hne : Ds ≠ 0) (hne1 : bs ≠ 0)
    (hne2 : (ws * Cs * Rs) ^ 2 - 1 + (Rs / RLs) ^ 2 ≠ 0) (ers : rs = Rs / RLs)
    (eys : ys = ws * Cs * Rs) (eDs : Ds = ys ^ 2 - 1 + rs ^ 2) (ebs : bs = 2 * (1 + rs) / Ds) :
    ws * deriv (fun ws ↦ 2 * (1 + Rs / RLs) / ((ws * Cs * Rs) ^ 2 - 1 + (Rs / RLs) ^ 2)) ws / bs = (-2) * ys ^ 2 / Ds := by
  subst ebs eDs eys ers
  have hder : HasDerivAt (fun ws ↦ 2 * (1 + Rs / RLs) / ((ws * Cs * Rs) ^ 2 - 1 + (Rs / RLs) ^ 2)) _ ws :=
    (hasDerivAt_const _ (2 * (1 + Rs / RLs))).fun_div ((((((hasDerivAt_id' _).mul_const Cs).mul_const Rs).fun_pow 2).sub_const 1).add_const ((Rs / RLs) ^ 2)) hne2
  rw [hder.deriv]
  field_simp
  ring

/-- The relative sensitivity of the heating feedback parameter bs to the threshold capacitance Cs is −2·ys²/Ds. -/
theorem heating_feedback_sensitivity_to_threshold_capacitance (RLs Cs Rs ws rs ys Ds bs : ℝ) (hRLs : 0 < RLs) (hCs : 0 < Cs) (hRs : 0 < Rs)
    (hws : 0 < ws) (hne : Ds ≠ 0) (hne1 : bs ≠ 0)
    (hne2 : (ws * Cs * Rs) ^ 2 - 1 + (Rs / RLs) ^ 2 ≠ 0) (ers : rs = Rs / RLs)
    (eys : ys = ws * Cs * Rs) (eDs : Ds = ys ^ 2 - 1 + rs ^ 2) (ebs : bs = 2 * (1 + rs) / Ds) :
    Cs * deriv (fun Cs ↦ 2 * (1 + Rs / RLs) / ((ws * Cs * Rs) ^ 2 - 1 + (Rs / RLs) ^ 2)) Cs / bs = (-2) * ys ^ 2 / Ds := by
  subst ebs eDs eys ers
  have hder : HasDerivAt (fun Cs ↦ 2 * (1 + Rs / RLs) / ((ws * Cs * Rs) ^ 2 - 1 + (Rs / RLs) ^ 2)) _ Cs :=
    (hasDerivAt_const _ (2 * (1 + Rs / RLs))).fun_div ((((((hasDerivAt_id' _).const_mul ws).mul_const Rs).fun_pow 2).sub_const 1).add_const ((Rs / RLs) ^ 2)) hne2
  rw [hder.deriv]
  field_simp
  ring

/-- The relative sensitivity of the thermal time constant ts to the threshold angular frequency ws is −2·ys²/Ds. -/
theorem thermal_time_sensitivity_to_threshold_frequency (RLs Cs Rs ws rs ys Ds ts : ℝ) (hRLs : 0 < RLs) (hCs : 0 < Cs) (hRs : 0 < Rs)
    (hws : 0 < ws) (hne : Ds ≠ 0) (hne1 : ts ≠ 0)
    (hne2 : (ws * Cs * Rs) ^ 2 - 1 + (Rs / RLs) ^ 2 ≠ 0) (ers : rs = Rs / RLs)
    (eys : ys = ws * Cs * Rs) (eDs : Ds = ys ^ 2 - 1 + rs ^ 2) (ets : ts = 2 * Rs * Cs / Ds) :
    ws * deriv (fun ws ↦ 2 * Rs * Cs / ((ws * Cs * Rs) ^ 2 - 1 + (Rs / RLs) ^ 2)) ws / ts = (-2) * ys ^ 2 / Ds := by
  subst ets eDs eys ers
  have hder : HasDerivAt (fun ws ↦ 2 * Rs * Cs / ((ws * Cs * Rs) ^ 2 - 1 + (Rs / RLs) ^ 2)) _ ws :=
    (hasDerivAt_const _ (2 * Rs * Cs)).fun_div ((((((hasDerivAt_id' _).mul_const Cs).mul_const Rs).fun_pow 2).sub_const 1).add_const ((Rs / RLs) ^ 2)) hne2
  rw [hder.deriv]
  field_simp
  ring

/-- The relative sensitivity of the thermal time constant ts to the threshold capacitance Cs is 1 − 2·ys²/Ds. -/
theorem thermal_time_sensitivity_to_threshold_capacitance (RLs Cs Rs ws rs ys Ds ts : ℝ) (hRLs : 0 < RLs) (hCs : 0 < Cs) (hRs : 0 < Rs)
    (hws : 0 < ws) (hne : Ds ≠ 0) (hne1 : ts ≠ 0)
    (hne2 : (ws * Cs * Rs) ^ 2 - 1 + (Rs / RLs) ^ 2 ≠ 0) (ers : rs = Rs / RLs)
    (eys : ys = ws * Cs * Rs) (eDs : Ds = ys ^ 2 - 1 + rs ^ 2) (ets : ts = 2 * Rs * Cs / Ds) :
    Cs * deriv (fun Cs ↦ 2 * Rs * Cs / ((ws * Cs * Rs) ^ 2 - 1 + (Rs / RLs) ^ 2)) Cs / ts = 1 - 2 * ys ^ 2 / Ds := by
  subst ets eDs eys ers
  have hder : HasDerivAt (fun Cs ↦ 2 * Rs * Cs / ((ws * Cs * Rs) ^ 2 - 1 + (Rs / RLs) ^ 2)) _ Cs :=
    ((hasDerivAt_id' _).const_mul (2 * Rs)).fun_div ((((((hasDerivAt_id' _).const_mul ws).mul_const Rs).fun_pow 2).sub_const 1).add_const ((Rs / RLs) ^ 2)) hne2
  rw [hder.deriv]
  grind

/-- The relative sensitivity of the thermal time constant ts to the switch resistance Rs is 1 − 2(ys² + rs²)/Ds. -/
theorem thermal_time_sensitivity_to_switch_resistance (RLs Cs Rs ws rs ys Ds ts : ℝ) (hRLs : 0 < RLs) (hCs : 0 < Cs) (hRs : 0 < Rs)
    (hws : 0 < ws) (hne : Ds ≠ 0) (hne1 : ts ≠ 0)
    (hne2 : (ws * Cs * Rs) ^ 2 - 1 + (Rs / RLs) ^ 2 ≠ 0) (ers : rs = Rs / RLs)
    (eys : ys = ws * Cs * Rs) (eDs : Ds = ys ^ 2 - 1 + rs ^ 2) (ets : ts = 2 * Rs * Cs / Ds) :
    Rs * deriv (fun Rs ↦ 2 * Rs * Cs / ((ws * Cs * Rs) ^ 2 - 1 + (Rs / RLs) ^ 2)) Rs / ts = 1 - 2 * (ys ^ 2 + rs ^ 2) / Ds := by
  subst ets eDs eys ers
  have hder : HasDerivAt (fun Rs ↦ 2 * Rs * Cs / ((ws * Cs * Rs) ^ 2 - 1 + (Rs / RLs) ^ 2)) _ Rs :=
    (((hasDerivAt_id' _).const_mul 2).mul_const Cs).fun_div (((((hasDerivAt_id' _).const_mul (ws * Cs)).fun_pow 2).sub_const 1).fun_add (((hasDerivAt_id' _).div_const RLs).fun_pow 2)) hne2
  rw [hder.deriv]
  grind

end SensitivitiesOfTheHeatingFeedbackAnd
